import Mathlib

/-!
# Self-consistent reaction field in a two-site model of water

Two sites, A (oxygen) and B (merged hydrogens), with core charges +1, share two electrons in Hartree–Fock theory (atomic units). Their populations are 1 + x and 1 − x, and p = √(1 − x²) is the off-diagonal density matrix element. Dl is B's site energy minus A's, −t the hopping matrix element, U the on-site repulsion.

A conductor-like continuum of permittivity ε, with screening factor f = (ε − 1)/ε, surrounds a spherical cavity with two surface elements. Their Coulomb matrix has diagonal element sd and off-diagonal element so; a and b are the reciprocal distances from a site to the nearer and farther element. With Km = 2(a − b)²/(sd − so), the free energy without nuclear repulsion is

G = U/2 − Dl·x − 2tp + (U − f·Km)x²/2.

It is stationary when Dl = 2tx/p + (U − f·Km)x. fsol denotes (U + 2t/p − Dl/x)/Km.
-/

open Real

namespace SelfConsistentReactionFieldInA

/-- For a given population shift x > 0, with p and Km nonzero, the screening factor fsol = (U + 2t/p − Dl/x)/Km satisfies the stationarity condition 2tx/p + (U − fsol·Km)x = Dl. -/
theorem screening_factor_solves_stationarity_condition (a b t U Dl sd so x Km p fsol : ℝ) (ha : 0 < a) (hb : 0 < b) (ht : 0 < t) (hU : 0 < U)
    (hDl : 0 < Dl) (hsd : 0 < sd) (hso : 0 < so) (hx : 0 < x) (hne : sd - so ≠ 0)
    (hne1 : Km ≠ 0) (hne2 : p ≠ 0) (eKm : Km = 2 * (a - b) ^ 2 / (sd - so))
    (ep : p = √(1 - x ^ 2)) (efsol : fsol = (U + 2 * t / p - Dl / x) / Km) :
    2 * t * x / p + (U - fsol * Km) * x = Dl := by
  subst efsol ep eKm
  grind

/-- For x > 0, with p and Km nonzero, the free energy without nuclear repulsion, evaluated at the screening factor f = fsol, equals U/2 − Dl·x/2 − t(p + 1/p). -/
theorem free_energy_at_stationary_point (a b t U Dl sd so x Km p fsol : ℝ) (ha : 0 < a) (hb : 0 < b) (ht : 0 < t) (hU : 0 < U)
    (hDl : 0 < Dl) (hsd : 0 < sd) (hso : 0 < so) (hx : 0 < x) (hne : sd - so ≠ 0)
    (hne1 : Km ≠ 0) (hne2 : p ≠ 0) (eKm : Km = 2 * (a - b) ^ 2 / (sd - so))
    (ep : p = √(1 - x ^ 2)) (efsol : fsol = (U + 2 * t / p - Dl / x) / Km) :
    U / 2 - Dl * x - 2 * t * √(1 - x ^ 2) + (U - fsol * (2 * (a - b) ^ 2 / (sd - so))) * x ^ 2 / 2 = U / 2 - Dl * x / 2 - t * (p + 1 / p) := by
  subst efsol ep eKm
  grind

end SelfConsistentReactionFieldInA
